import Mathlib

/-!
# Surface coverage during a diethylzinc pulse

A flat hydroxylated surface is exposed to a precursor such as diethylzinc, an ideal Maxwellian gas at constant temperature. Molecules bind irreversibly, with probability b(1 − th) per impact. Here th is the coverage (uptake divided by its saturation value) at time t, and b is the reaction probability on an open site. S is the number of precursor molecules bound per unit area at saturation, M the mass of one molecule, and q = kT the thermal energy. At constant partial pressure P, the Hertz–Knudsen impingement flux is P/√(2πMq).

In the last theorem the pressure instead rises as P(1 − exp(−t/a)), with time constant a. There r stands for bP/(S√(2πMq)), the reaction rate per open site at the final pressure, th0 is the initial coverage, and u is the fraction of sites still open at time t.
-/

open Real

namespace SurfaceCoverageDuringADiethylzincPulse

/-- At constant pressure, the coverage th = 1 − exp(−bPt/(S√(2πMq))) satisfies the surface balance for t > 0: the uptake rate per unit area, S·d(th)/dt, equals the impingement flux P/√(2πMq) times the reaction probability b(1 − th). -/
theorem exponential_coverage_satisfies_surface_balance (M q P S t b th : ℝ) (hM : 0 < M) (hq : 0 < q) (hP : 0 < P) (hS : 0 < S) (ht : 0 < t)
    (hb : 0 < b) (eth : th = 1 - exp ((-b) * P * t / (S * √(2 * π * M * q)))) :
    S * deriv (fun t ↦ 1 - exp ((-b) * P * t / (S * √(2 * π * M * q)))) t = b * P / √(2 * π * M * q) * (1 - th) := by
  subst eth
  have hder : HasDerivAt (fun t ↦ 1 - exp ((-b) * P * t / (S * √(2 * π * M * q)))) _ t :=
    (((hasDerivAt_id' _).const_mul ((-b) * P)).div_const (S * √(2 * π * M * q))).exp.const_sub 1
  rw [hder.deriv]
  field_simp
  ring

/-- The coverage 1 − exp(−bPt/(S√(2πMq))) is zero at t = 0. -/
theorem exponential_coverage_starts_at_zero (M q P S b : ℝ) (hM : 0 < M) (hq : 0 < q) (hP : 0 < P) (hS : 0 < S) (hb : 0 < b) :
    1 - exp ((-b) * P * 0 / (S * √(2 * π * M * q))) = 0 := by
  norm_num

/-- For a partly covered surface under the rising pressure, the open fraction u = (1 − th0)·exp(−r(t + a·exp(−t/a) − a)) satisfies the balance du/dt = −r(1 − exp(−t/a))·u for t > 0. -/
theorem open_fraction_satisfies_balance_for_rising_pressure (t r a th0 u : ℝ) (ht : 0 < t) (hr : 0 < r) (ha : 0 < a) (hth0 : 0 < th0)
    (eu : u = (1 - th0) * exp ((-r) * (t + a * exp ((-t) / a) - a))) :
    deriv (fun t ↦ (1 - th0) * exp ((-r) * (t + a * exp ((-t) / a) - a))) t = (-r) * (1 - exp ((-t) / a)) * u := by
  subst eu
  have hder : HasDerivAt (fun t ↦ (1 - th0) * exp ((-r) * (t + a * exp ((-t) / a) - a))) _ t :=
    ((((hasDerivAt_id' _).fun_add (((hasDerivAt_id' _).fun_neg.div_const a).exp.const_mul a)).sub_const a).const_mul (-r)).exp.const_mul (1 - th0)
  rw [hder.deriv]
  field_simp
  ring

end SurfaceCoverageDuringADiethylzincPulse
